# The surface factor in Sondheimer oscillations has least field period \(2\pi mv/(ed)\)

Without knowing which part of a film's response repeats in the magnetic field, one can fit a period to a quantity that has none. The film-averaged response below contains a factor \(\exp(-\kappa d)\), which is periodic in the field \(B\), and a prefactor \(1/(\kappa d)\), which is not. The problems separate the two and relate the period to the Fermi sphere.

## A film with one diffuse surface

The film occupies \(0\le z\le d\), with \(B\) along its normal. Carriers of charge magnitude \(e\), mass \(m\) and relaxation time \(\tau\) leave the surface \(z=0\) with normal velocity \(v>0\). Their two transverse response components are combined into one complex function \(g(z)\), driven by a uniform complex constant \(F\):

\[
v\,g'(z)+r\,g(z)=F,\qquad g(0)=0,\qquad r=\frac1\tau+\frac{ieB}{m}.
\]

The condition \(g(0)=0\) stands for diffuse scattering: carriers leave the surface with no memory of the drive. The equation is assumed, not derived from a Boltzmann equation, and it treats a single velocity. A full conductivity calculation would sum such contributions over the Fermi surface and include carriers leaving the other face.

```lean
import Mathlib

open Set
open scoped Real

noncomputable section

namespace SondheimerOscillations
```

The rate \(r\) is `rate`. Its real part describes relaxation and its imaginary part cyclotron rotation at \(eB/m\), in SI units.

```lean
/-- The complex rate `1/τ + i e B/m`, combining relaxation and cyclotron rotation. -/
def rate (τ e m B : ℝ) : ℂ := ((1 / τ : ℝ) : ℂ) + ((e * B / m : ℝ) : ℂ) * Complex.I
```

Dividing by the velocity gives the complex inverse length \(\kappa=r/v\).

```lean
/-- The complex inverse length `κ = (1/τ + i e B/m)/v`. -/
def kappa (v τ e m B : ℝ) : ℂ := rate τ e m B / (v : ℂ)
```

The depth dependence will turn out to be \(1-e^{-\kappa z}\).

```lean
/-- The depth profile `1 - exp(-κ z)`. -/
def profile (κ : ℂ) (z : ℝ) : ℂ := 1 - Complex.exp (-κ * (z : ℂ))
```

The film average is \(\langle f\rangle=\frac1d\int_0^d f(z)\,dz\).

```lean
/-- The average of a complex quantity over a film of thickness `d`. -/
def filmAverage (d : ℝ) (f : ℝ → ℂ) : ℂ := (1 / (d : ℂ)) * ∫ z in (0 : ℝ)..d, f z
```

The surface factor is \(S(B)=e^{-\kappa d}\). In Lean, `B` is the last argument, so `surfaceFactor d v τ e m` is a function of the field alone.

```lean
/-- The factor `exp(-κ d)` acquired in crossing the film, at field `B`. -/
def surfaceFactor (d v τ e m B : ℝ) : ℂ := Complex.exp (-kappa v τ e m B * (d : ℂ))
```

For a Fermi sphere of radius \(k_F\), the section at height \(k_z\) has area \(A(k_z)=\pi(k_F^2-k_z^2)\). This is a geometric area when \(|k_z|\le k_F\), a restriction that the formula itself does not impose.

```lean
/-- The area `π (k_F² - k_z²)` of the section of a Fermi sphere at height `k_z`. -/
def crossSection (kF kz : ℝ) : ℝ := π * (kF ^ 2 - kz ^ 2)
```

The predicate `SolvesTransport` collects the boundary condition and the differential equation. Its derivative is two-sided even at \(z=0\) and \(z=d\), so \(g\) must extend differentiably across the film's ends.

```lean
/-- The response `g` obeys `v g' + (1/τ + i e B/m) g = F` in the film and vanishes
at the surface `z = 0`. -/
def SolvesTransport (d v τ e m B : ℝ) (F : ℂ) (g : ℝ → ℂ) : Prop :=
  g 0 = 0 ∧ ∀ z ∈ Icc 0 d, ∃ g' : ℂ, HasDerivAt g g' z ∧
    (v : ℂ) * g' + rate τ e m B * g z = F
```

## Problems

### (a) The complex rate is nonzero

Show that \(r\ne0\) when \(\tau>0\).

**Solution.** The real part of \(r\) is \(1/\tau>0\), whatever the field. The Lean proof likewise takes real parts of a supposed equation \(r=0\) and reaches a contradiction.

```lean
/-- The complex rate does not vanish when the relaxation time is positive. -/
theorem rate_ne_zero {τ : ℝ} (e m B : ℝ) (hτ : 0 < τ) : rate τ e m B ≠ 0 := by
  intro h
  have h1 := congrArg Complex.re h
  simp only [rate, Complex.add_re, Complex.ofReal_re, Complex.re_ofReal_mul,
    Complex.I_re, mul_zero, add_zero, Complex.zero_re] at h1
  have h2 : 0 < 1 / τ := by positivity
  linarith
```

### (b) Differentiating the exponential in depth

For complex \(c\) and real \(z\), differentiate \(e^{cz}\).

**Solution.** The chain rule gives \(\frac{d}{dz}e^{cz}=c\,e^{cz}\). The lemma states this for a real variable embedded in the complex numbers, which is the form that the transport equation needs.

```lean
/-- The derivative in real depth of a complex exponential. -/
theorem hasDerivAt_depth_exp (c : ℂ) (z : ℝ) :
    HasDerivAt (fun x : ℝ => Complex.exp (c * (x : ℂ))) (Complex.exp (c * (z : ℂ)) * c) z := by
  have h1 : HasDerivAt (fun x : ℝ => c * (x : ℂ)) c z := by
    simpa using (hasDerivAt_id z).ofReal_comp.const_mul c
  exact h1.cexp
```

### (c) A solution of the transport equation

Verify that \(g(z)=\frac Fr(1-e^{-\kappa z})\) is a solution for \(v,\tau>0\).

**Solution.** Clearly \(g(0)=0\). Since \(v\kappa=r\),

\[
vg'=v\kappa\frac Fr e^{-\kappa z}=Fe^{-\kappa z},\qquad
rg=F-Fe^{-\kappa z},
\]

and the sum is \(F\). In the proof, `hr` is \(r=v\kappa\) and `hc` is \((F/r)r=F\); `linear_combination` adds the two terms.

```lean
/-- The response `F/(1/τ + i e B/m) · (1 - exp(-κ z))` solves the transport equation
with vanishing value at the surface. -/
theorem solvesTransport_witness {v τ : ℝ} (d e m B : ℝ) (F : ℂ) (hv : 0 < v) (hτ : 0 < τ) :
    SolvesTransport d v τ e m B F
      (fun z => F / rate τ e m B * profile (kappa v τ e m B) z) := by
  have hv' : (v : ℂ) ≠ 0 := by exact_mod_cast hv.ne'
  have hr : rate τ e m B = (v : ℂ) * kappa v τ e m B := by
    unfold kappa; field_simp
  have hc : F / rate τ e m B * rate τ e m B = F := div_mul_cancel₀ F (rate_ne_zero e m B hτ)
  refine ⟨by simp [profile], fun z _ => ⟨_, ((hasDerivAt_depth_exp
    (-kappa v τ e m B) z).const_sub 1).const_mul (F / rate τ e m B), ?_⟩⟩
  simp only [profile]
  linear_combination (-(F / rate τ e m B *
    Complex.exp (-kappa v τ e m B * (z : ℂ)))) * hr + hc
```

### (d) Uniqueness in the film

Show that every solution has this form on \(0\le z\le d\).

**Solution.** Put \(c=F/r\), the bulk value. The equation becomes \(g'=\kappa(c-g)\), so

\[
\frac{d}{dz}\left[(g-c)e^{\kappa z}\right]
=\left[\kappa(c-g)+\kappa(g-c)\right]e^{\kappa z}=0.
\]

The bracket keeps its surface value \(-c\). Multiplying by \(e^{-\kappa z}\) gives \(g=c(1-e^{-\kappa z})\). The vanishing derivative is `hder`, the constancy is `hconst`, and `hinv` supplies \(e^{\kappa z}e^{-\kappa z}=1\).

A different model would prescribe a surface value \(g(0)=g_0\). The same argument then gives \(g=c+(g_0-c)e^{-\kappa z}\): the amplitude of the exponential term changes, but \(\kappa\) does not.

```lean
/-- Every solution of the transport equation that vanishes at the surface has the depth
dependence `1 - exp(-κ z)` throughout the film. -/
theorem transport_unique {d v τ e m B : ℝ} {F : ℂ} {g : ℝ → ℂ} (hv : 0 < v) (hτ : 0 < τ)
    (hg : SolvesTransport d v τ e m B F g) :
    ∀ z ∈ Icc 0 d, g z = F / rate τ e m B * profile (kappa v τ e m B) z := by
  have hv' : (v : ℂ) ≠ 0 := by exact_mod_cast hv.ne'
  have hr : rate τ e m B = (v : ℂ) * kappa v τ e m B := by
    unfold kappa; field_simp
  have hc : F / rate τ e m B * rate τ e m B = F := div_mul_cancel₀ F (rate_ne_zero e m B hτ)
  set κ := kappa v τ e m B
  set c := F / rate τ e m B
  -- the integrating factor exp(κ z) makes the deviation from the bulk value constant
  have hder : ∀ z ∈ Icc 0 d,
      HasDerivAt (fun x : ℝ => (g x - c) * Complex.exp (κ * (x : ℂ))) 0 z := by
    intro z hz
    obtain ⟨g', hd, heq⟩ := hg.2 z hz
    have hg' : g' = κ * (c - g z) := by
      apply mul_left_cancel₀ hv'
      linear_combination heq + (c - g z) * hr - hc
    refine ((hd.sub_const c).fun_mul (hasDerivAt_depth_exp κ z)).congr_deriv ?_
    rw [hg']
    ring
  intro z hz
  have hconst := constant_of_has_deriv_right_zero
    (fun x hx => (hder x hx).continuousAt.continuousWithinAt)
    (fun x hx => (hder x (Ico_subset_Icc_self hx)).hasDerivWithinAt) z hz
  simp only [hg.1, Complex.ofReal_zero, mul_zero, Complex.exp_zero, mul_one] at hconst
  have hinv : Complex.exp (κ * (z : ℂ)) * Complex.exp (-κ * (z : ℂ)) = 1 := by
    rw [← Complex.exp_add, show κ * (z : ℂ) + -κ * (z : ℂ) = 0 by ring, Complex.exp_zero]
  simp only [profile]
  linear_combination Complex.exp (-κ * (z : ℂ)) * hconst - (g z - c) * hinv
```

### (e) The average of the profile

Average \(1-e^{-\kappa z}\) over the film, for \(d>0\) and \(\kappa\ne0\).

**Solution.** Integrate term by term:

\[
\frac1d\int_0^d(1-e^{-\kappa z})\,dz
=\frac1d\left[d-\frac{1-e^{-\kappa d}}{\kappa}\right]
=1-\frac{1-e^{-\kappa d}}{\kappa d}.
\]

The proof splits the integral in the same way, evaluates the exponential part, and finishes by algebra with \(e^{-\kappa d}\) treated as a single symbol.

In code, this expression loses digits by cancellation when \(x=\kappa d\) is small. The series \(x/2-x^2/6+\cdots\) is then the better way to evaluate it.

```lean
/-- The film average of `1 - exp(-κ z)` is `1 - (1 - exp(-κ d))/(κ d)`. -/
theorem filmAverage_profile {d : ℝ} {κ : ℂ} (hd : 0 < d) (hκ : κ ≠ 0) :
    filmAverage d (profile κ) = 1 - (1 - Complex.exp (-κ * (d : ℂ))) / (κ * (d : ℂ)) := by
  have hd' : (d : ℂ) ≠ 0 := by exact_mod_cast hd.ne'
  simp only [filmAverage, profile]
  rw [intervalIntegral.integral_sub (continuous_const.intervalIntegrable _ _)
    (Continuous.intervalIntegrable (by fun_prop) _ _),
    integral_exp_mul_complex (neg_ne_zero.mpr hκ)]
  simp only [intervalIntegral.integral_const, sub_zero, Complex.real_smul, mul_one,
    Complex.ofReal_zero, mul_zero, Complex.exp_zero]
  generalize Complex.exp (-κ * (d : ℂ)) = E
  field_simp
  ring
```

### (f) The average response

Find \(\langle g\rangle\) for any solution, with \(d,v,\tau>0\).

**Solution.** By (d), \(g\) equals \(F/r\) times the profile throughout the film, so (e) gives

\[
\langle g\rangle=\frac Fr\left[1-\frac{1-S(B)}{\kappa d}\right].
\]

Part (a) ensures \(\kappa\ne0\). Lean replaces the integrand on the interval by `integral_congr` and takes the constant out of the integral.

The bracket tends to \(1\) as \(B\to\infty\), which no nonconstant periodic function of \(B\) can do; the periodicity theorems below accordingly concern \(S(B)\) alone.

```lean
/-- The film-averaged response is the bulk value `F/(1/τ + i e B/m)` times
`1 - (1 - exp(-κ d))/(κ d)`. -/
theorem filmAverage_response {d v τ e m B : ℝ} {F : ℂ} {g : ℝ → ℂ} (hd : 0 < d)
    (hv : 0 < v) (hτ : 0 < τ) (hg : SolvesTransport d v τ e m B F g) :
    filmAverage d g = F / rate τ e m B *
      (1 - (1 - surfaceFactor d v τ e m B) / (kappa v τ e m B * (d : ℂ))) := by
  have hκ : kappa v τ e m B ≠ 0 :=
    div_ne_zero (rate_ne_zero e m B hτ) (by exact_mod_cast hv.ne')
  have hint : ∫ z in (0 : ℝ)..d, g z =
      ∫ z in (0 : ℝ)..d, F / rate τ e m B * profile (kappa v τ e m B) z := by
    apply intervalIntegral.integral_congr
    intro z hz
    rw [uIcc_of_le hd.le] at hz
    exact transport_unique hv hτ hg z hz
  rw [surfaceFactor, ← filmAverage_profile hd hκ, filmAverage, hint,
    intervalIntegral.integral_const_mul, filmAverage]
  ring
```

### (g) The modulus of the surface factor

Show that \(|S(B)|\) does not depend on the field.

**Solution.** Separate the exponent:

\[
-\kappa d=-\frac{d}{v\tau}-i\,\frac{eBd}{mv}.
\]

The imaginary part contributes only a phase, so \(|S(B)|=e^{-d/(v\tau)}\). This is the damping over one crossing time \(d/v\). The step `h` is the displayed separation, and the modulus of a complex exponential then depends only on the real part.

```lean
/-- The modulus of the surface factor is `exp(-d/(v τ))` at every field. -/
theorem norm_surfaceFactor (d v τ e m B : ℝ) :
    ‖surfaceFactor d v τ e m B‖ = Real.exp (-(d / (v * τ))) := by
  have h : -kappa v τ e m B * (d : ℂ) = ((-(d / (v * τ)) : ℝ) : ℂ) +
      ((-(e * B * d / (m * v)) : ℝ) : ℂ) * Complex.I := by
    unfold kappa rate; push_cast; ring
  rw [surfaceFactor, Complex.norm_exp, h]
  simp only [Complex.add_re, Complex.ofReal_re, Complex.re_ofReal_mul, Complex.I_re,
    mul_zero, add_zero]
```

### (h) All field periods

For \(d,v,e,m>0\), determine every real \(T\) with \(S(B+T)=S(B)\) for all \(B\).

**Solution.** A shift of the field multiplies \(S\) by a phase:

\[
S(B+T)=S(B)\,e^{-ieTd/(mv)}.
\]

Since \(S(B)\ne0\), \(T\) is a period exactly when the phase factor is \(1\), that is, when \(eTd/(mv)=2\pi n\) for an integer \(n\). Hence

\[
T=n\,\frac{2\pi mv}{ed},\qquad n\in\mathbb Z.
\]

`Function.Periodic` expresses the condition for all \(B\), and `shift` is the phase identity. In the forward direction, Lean's criterion for \(\exp=1\) is applied to the negative phase, so its integer has the opposite sign and the proof supplies `-n`. The relaxation time is unrestricted here, because it does not enter the phase.

```lean
/-- The field periods of `exp(-κ d)` are exactly the integer multiples of
`2π m v/(e d)`. -/
theorem periodic_iff {d v e m : ℝ} (τ T : ℝ) (hd : 0 < d) (hv : 0 < v) (he : 0 < e)
    (hm : 0 < m) : Function.Periodic (surfaceFactor d v τ e m) T ↔
      ∃ n : ℤ, T = n * (2 * π * m * v / (e * d)) := by
  have hmv : m * v ≠ 0 := by positivity
  have hed : e * d ≠ 0 := by positivity
  -- a field shift only turns the phase
  have shift : ∀ B, surfaceFactor d v τ e m (B + T) = surfaceFactor d v τ e m B *
      Complex.exp (-(((e * T * d / (m * v) : ℝ) : ℂ) * Complex.I)) := by
    intro B
    unfold surfaceFactor kappa rate
    rw [← Complex.exp_add]
    congr 1
    push_cast
    ring
  constructor
  · intro h
    have h1 := (shift 0).symm.trans (h 0)
    have h2 := mul_left_cancel₀ (Complex.exp_ne_zero _) (h1.trans (mul_one _).symm)
    obtain ⟨n, hn⟩ := Complex.exp_eq_one_iff.mp h2
    have h3 : ((e * T * d / (m * v) : ℝ) : ℂ) = ((-(n * (2 * π)) : ℝ) : ℂ) := by
      apply mul_right_cancel₀ Complex.I_ne_zero
      push_cast at hn ⊢
      linear_combination -hn
    have h4 := (div_eq_iff hmv).mp (Complex.ofReal_injective h3)
    refine ⟨-n, ?_⟩
    push_cast
    rw [← mul_div_assoc, eq_div_iff hed]
    linear_combination h4
  · rintro ⟨n, hT⟩ B
    have hθ : e * T * d / (m * v) = n * (2 * π) := by
      rw [div_eq_iff hmv, hT]
      field_simp
    rw [shift, hθ, Complex.exp_eq_one_iff.mpr ⟨-n, by push_cast; ring⟩, mul_one]
```

### (i) The least positive period

Pick out the smallest positive period.

**Solution.** Let \(P=2\pi mv/(ed)>0\). Taking \(n=1\) in (h) shows that \(P\) is a period. Any positive period is \(nP\) with \(n>0\), so \(n\ge1\) and \(nP\ge P\). `IsLeast` contains both claims: \(P\) belongs to the set of positive periods, and nothing in that set is smaller. Physically, raising the field by \(P\) adds one full cyclotron turn during the crossing.

In a numerical field sweep, a uniform spacing in \(B\) below \(P/2\) keeps the real and imaginary parts of \(S\) from being aliased.

```lean
/-- The least positive field period of `exp(-κ d)` is `2π m v/(e d)`. -/
theorem least_period {d v e m : ℝ} (τ : ℝ) (hd : 0 < d) (hv : 0 < v) (he : 0 < e)
    (hm : 0 < m) : IsLeast {T | 0 < T ∧ Function.Periodic (surfaceFactor d v τ e m) T}
      (2 * π * m * v / (e * d)) := by
  have hP : 0 < 2 * π * m * v / (e * d) := by positivity
  refine ⟨⟨hP, (periodic_iff τ _ hd hv he hm).mpr ⟨1, by simp⟩⟩, ?_⟩
  rintro T ⟨hT, hper⟩
  obtain ⟨n, rfl⟩ := (periodic_iff τ T hd hv he hm).mp hper
  have hn : 0 < n := Int.cast_pos.mp ((mul_pos_iff_of_pos_right hP).mp hT)
  have hn1 : (1 : ℝ) ≤ n := by exact_mod_cast hn
  exact le_mul_of_one_le_left hP.le hn1
```

### (j) The period from the Fermi sphere

Let \(\hbar>0\) and \(mv=\hbar k_z\). Express the period through the cross-section.

**Solution.** Differentiation gives \(dA/dk_z=-2\pi k_z\). Since \(m,v,\hbar>0\), also \(k_z>0\), and therefore

\[
\frac{\hbar}{ed}\left|\frac{dA}{dk_z}\right|
=\frac{2\pi\hbar k_z}{ed}
=\frac{2\pi mv}{ed}.
\]

In Lean, `hA` is the derivative of the area and `hk` is the free-electron relation between velocity and wavevector; `least_period` does the rest. For this single-velocity, free-electron model, the period thus links a transport signal to the electronic structure through the slope of the cross-sectional area. The theorem does not treat general Fermi surfaces, nor does it select which \(k_z\) dominates a measured conductivity.

```lean
/-- For a Fermi sphere with `m v = ħ k_z`, the least positive field period of
`exp(-κ d)` is `ħ |dA/dk_z|/(e d)`, where `A` is the cross-sectional area. -/
theorem sondheimer_period {d v e m hbar kz : ℝ} (τ kF : ℝ) (hd : 0 < d) (hv : 0 < v)
    (he : 0 < e) (hm : 0 < m) (hh : 0 < hbar) (hk : m * v = hbar * kz) :
    IsLeast {T | 0 < T ∧ Function.Periodic (surfaceFactor d v τ e m) T}
      (hbar * |deriv (crossSection kF) kz| / (e * d)) := by
  have hkz : 0 < kz := (mul_pos_iff_of_pos_left hh).mp (hk ▸ mul_pos hm hv)
  have hsq : HasDerivAt (fun x : ℝ => x ^ 2) (2 * kz) kz := by
    simpa using hasDerivAt_pow 2 kz
  have hA : HasDerivAt (crossSection kF) (-(2 * π * kz)) kz :=
    ((hsq.const_sub (kF ^ 2)).const_mul π).congr_deriv (by ring)
  have hpos : 0 < 2 * π * kz := by positivity
  rw [hA.deriv, abs_neg, abs_of_pos hpos,
    show hbar * (2 * π * kz) = 2 * π * m * v by linear_combination (-2 * π) * hk]
  exact least_period τ hd hv he hm

end SondheimerOscillations
```

```lean
#print axioms SondheimerOscillations.filmAverage_response
#print axioms SondheimerOscillations.norm_surfaceFactor
#print axioms SondheimerOscillations.sondheimer_period
```

```
'SondheimerOscillations.filmAverage_response' depends on axioms: [propext, Classical.choice, Quot.sound]
'SondheimerOscillations.norm_surfaceFactor' depends on axioms: [propext, Classical.choice, Quot.sound]
'SondheimerOscillations.sondheimer_period' depends on axioms: [propext, Classical.choice, Quot.sound]
```
